import Mathlib

/-!
# Recoil correction to the H/D yield ratio on Ge(100)

An electron impact excites a Ge–H or Ge–D bond on Ge(100) to a repulsive potential. The bond stretches classically from rest and the adsorbate escapes if the bond reaches a critical length before it is quenched. Potential, start length, critical length and constant quenching rate are the same for both isotopes. The Ge atom feels only the force of the excited bond, and the total momentum is zero.

M is the mass of the adsorbate (H or D), ms that of the Ge atom, and w the rate of change of the bond length. MH and MD are the masses of H and D, and y is the inverse mass of the Ge atom, so y = 0 means an immobile one. L is ln(1/Y_H), where Y_H is the escape probability of H per excitation; Y_D is that of D.
-/

open Real

namespace RecoilCorrectionToTheHD

/-- At zero total momentum, the kinetic energies of the adsorbate and the Ge atom add up to ½μw², with the reduced mass μ = M·ms/(M + ms). -/
theorem kinetic_energy_eq_reduced_mass_form (M ms w : ℝ) (hM : 0 < M) (hms : 0 < ms) (hw : 0 < w) :
    M * (ms * w / (M + ms)) ^ 2 / 2 + ms * (M * w / (M + ms)) ^ 2 / 2 = M * ms / (M + ms) * w ^ 2 / 2 := by
  field_simp
  ring

/-- The derivative of the ratio of escape times, D to H, with respect to the inverse mass of the Ge atom is −√(MD/MH)·(MD − MH)/2 at y = 0. -/
theorem deriv_escape_time_ratio_at_immobile_substrate (MH MD : ℝ) (hMH : 0 < MH) (hMD : 0 < MD) (hne : MH * (1 + 0 * MD) ≠ 0) :
    deriv (fun y ↦ √(MD * (1 + y * MH) / (MH * (1 + y * MD)))) 0 = (-√(MD / MH)) * (MD - MH) / 2 := by
  have hder : HasDerivAt (fun y ↦ √(MD * (1 + y * MH) / (MH * (1 + y * MD)))) _ 0 :=
    (((((hasDerivAt_id' _).mul_const MH).const_add 1).const_mul MD).fun_div ((((hasDerivAt_id' _).mul_const MD).const_add 1).const_mul MH) (by positivity)).sqrt (by positivity)
  rw [hder.deriv]
  grind

/-- At fixed Y_H, the derivative of the yield ratio Y_H/Y_D with respect to the inverse mass of the Ge atom, taken at y = 0, is the immobile-Ge yield ratio times −L·√(MD/MH)·(MD − MH)/2. -/
theorem deriv_yield_ratio_at_immobile_substrate (MH MD L : ℝ) (hMH : 0 < MH) (hMD : 0 < MD) (hL : 0 < L) (hne : MH * (1 + 0 * MD) ≠ 0) :
    deriv (fun y ↦ exp (L * (√(MD * (1 + y * MH) / (MH * (1 + y * MD))) - 1))) 0 = (-exp (L * (√(MD / MH) - 1))) * L * √(MD / MH) * (MD - MH) / 2 := by
  have hder : HasDerivAt (fun y ↦ exp (L * (√(MD * (1 + y * MH) / (MH * (1 + y * MD))) - 1))) _ 0 :=
    ((((((((hasDerivAt_id' _).mul_const MH).const_add 1).const_mul MD).fun_div ((((hasDerivAt_id' _).mul_const MD).const_add 1).const_mul MH) (by positivity)).sqrt (by positivity)).sub_const 1).const_mul L).exp
  rw [hder.deriv]
  grind

end RecoilCorrectionToTheHD
